import Mathlib

/-!
# Gate widths and threshold mismatch for three transistors

A circuit's voltage margin responds linearly to the threshold deviations of three transistors. The deviations are independent with zero mean, and each has variance A²/(x·L), where x is the gate width of the device, L the common gate length and A the common single-device mismatch coefficient. The sensitivities of the margin are fixed and nonzero.

a1, a2 and a3 are the absolute values of the derivatives of the margin with respect to the threshold voltage magnitudes, and T3 is their sum. x1, x2 and x3 are the gate widths, and X3 is their sum. X is a given total width to be divided among the devices. F3 = a1²/x1 + a2²/x2 + a3²/x3 is the margin variance multiplied by L/A².
-/

open Real

namespace GateWidthsAndThresholdMismatchFor

/-- The derivative of a1²/x1 + a2²/x2 + a3²/x3 with respect to the width x1, with x2 and x3 held fixed, equals −(T3/X)² at x1 = X·a1/T3. -/
theorem width_derivative_at_proportional_share (a1 a2 a3 x2 x3 X T3 : ℝ) (ha1 : 0 < a1) (ha2 : 0 < a2) (ha3 : 0 < a3) (hx2 : 0 < x2)
    (hx3 : 0 < x3) (hX : 0 < X) (eT3 : T3 = a1 + a2 + a3) :
    deriv (fun x1 ↦ a1 ^ 2 / x1 + a2 ^ 2 / x2 + a3 ^ 2 / x3) (X * a1 / T3) = -(T3 / X) ^ 2 := by
  subst eT3
  have hder : HasDerivAt (fun x1 ↦ a1 ^ 2 / x1 + a2 ^ 2 / x2 + a3 ^ 2 / x3) _ (X * a1 / (a1 + a2 + a3)) :=
    (((hasDerivAt_const _ (a1 ^ 2)).fun_div (hasDerivAt_id' _) (by positivity)).add_const (a2 ^ 2 / x2)).add_const (a3 ^ 2 / x3)
  rw [hder.deriv]
  field_simp
  ring

/-- The scaled margin variance F3 equals T3²/X3 times one plus a sum over the devices. Each term of the sum is the squared difference between the device's width fraction and its sensitivity fraction, divided by the width fraction. -/
theorem scaled_variance_eq_proportional_value_times_excess (a1 a2 a3 x1 x2 x3 F3 T3 X3 : ℝ) (ha1 : 0 < a1) (ha2 : 0 < a2) (ha3 : 0 < a3)
    (hx1 : 0 < x1) (hx2 : 0 < x2) (hx3 : 0 < x3)
    (eF3 : F3 = a1 ^ 2 / x1 + a2 ^ 2 / x2 + a3 ^ 2 / x3) (eT3 : T3 = a1 + a2 + a3)
    (eX3 : X3 = x1 + x2 + x3) :
    F3 = T3 ^ 2 / X3 * (1 + (x1 / X3 - a1 / T3) ^ 2 * X3 / x1 + (x2 / X3 - a2 / T3) ^ 2 * X3 / x2 + (x3 / X3 - a3 / T3) ^ 2 * X3 / x3) := by
  subst eX3 eT3 eF3
  field_simp
  ring

/-- When the total width X is divided in proportion to the sensitivity magnitudes, the scaled margin variance is T3²/X. -/
theorem scaled_variance_at_proportional_widths (a1 a2 a3 X T3 : ℝ) (ha1 : 0 < a1) (ha2 : 0 < a2) (ha3 : 0 < a3) (hX : 0 < X)
    (eT3 : T3 = a1 + a2 + a3) :
    a1 ^ 2 / (X * a1 / T3) + a2 ^ 2 / (X * a2 / T3) + a3 ^ 2 / (X * a3 / T3) = T3 ^ 2 / X := by
  subst eT3
  field_simp

end GateWidthsAndThresholdMismatchFor
